import Mathlib

/-!
# Neutron transmutation doping of a silicon ingot reversed between two exposures

A silicon ingot of length L is doped with phosphorus by neutron capture in ³⁰Si and is turned end for end between two exposures. The added phosphorus is taken as proportional to the local neutron fluence, with the same factor everywhere. The position z is measured along the axis from the ingot's centre, is fixed to the ingot, and is positive towards higher flux during the first exposure. Relative to the centre, the flux varies as exp(g z) before the turn and as exp(−g z) after it, with g constant in time. F1 and F2 are the fluences received by the centre in the first and second exposure. The imbalance of the exposures is (F1 − F2)/(F1 + F2), written dl where it is a variable of its own.
-/

open Real

namespace NeutronTransmutationDopingOfASilicon

/-- The added phosphorus at z, divided by that at the centre, is cosh(g z) plus the imbalance of the exposures times sinh(g z). -/
theorem relative_doping_eq_cosh_add_imbalance_mul_sinh (z g F1 F2 : ℝ) (hz : 0 < z) (hg : 0 < g) (hF1 : 0 < F1) (hF2 : 0 < F2) :
    (F1 * exp (g * z) + F2 * exp ((-g) * z)) / (F1 + F2) = cosh (g * z) + (F1 - F2) / (F1 + F2) * sinh (g * z) := by
  simp only [Real.sinh_eq, Real.cosh_eq, Real.tanh_eq_sinh_div_cosh]
  field_simp
  ring

/-- The derivative of the relative doping at the end z = L/2 with respect to the imbalance dl is sinh(g L/2). -/
theorem deriv_relative_end_doping_wrt_imbalance (g L dl : ℝ) (hg : 0 < g) (hL : 0 < L) :
    deriv (fun dl ↦ ((1 + dl) * exp (g * L / 2) + (1 - dl) * exp ((-g) * L / 2)) / 2) dl = sinh (g * L / 2) := by
  have hder : HasDerivAt (fun dl ↦ ((1 + dl) * exp (g * L / 2) + (1 - dl) * exp ((-g) * L / 2)) / 2) _ dl :=
    ((((hasDerivAt_id' _).const_add 1).mul_const (exp (g * L / 2))).fun_add (((hasDerivAt_id' _).const_sub 1).mul_const (exp ((-g) * L / 2)))).div_const 2
  rw [hder.deriv]
  simp only [Real.sinh_eq, Real.cosh_eq, Real.tanh_eq_sinh_div_cosh]
  field_simp
  ring

/-- The total fluence at the centre with both exposures equal to F1, divided by the total F1 + F2, is one plus the imbalance of F1 and F2. -/
theorem equalized_total_fluence_ratio_eq_one_add_imbalance (F1 F2 : ℝ) (hF1 : 0 < F1) (hF2 : 0 < F2) :
    2 * F1 / (F1 + F2) = 1 + (F1 - F2) / (F1 + F2) := by
  field_simp
  ring

end NeutronTransmutationDopingOfASilicon
